import Mathlib

/-!
# Infiltration front in a polymer film with a concentration-dependent diffusivity

Diethylzinc vapour infiltrates an initially empty polymer film. Its mobile concentration C equals Cs at the surface and vanishes at a sharp front X(tt), where tt is time. Immobile sites of density Nn bind it instantly and irreversibly, so Nn·dX/dtt equals the flux at the front. The profile is treated as steady; x is depth in the unswollen film. The diffusivity is D(C) = Dz·exp(−b·C), here with b > 0 (a hindering film), and a = b·Cs.

A wrong argument pairs the surface diffusivity D(Cs) with the mean gradient Cs/X, giving X_w² = 2·Dz·tt·a·exp(−a)/(b·Nn). Integrating D over concentration gives the correct depth, X² = 2·Dz·tt·(1−exp(−a))/(b·Nn), and profile, b·C(x) = −log[1−(1−exp(−a))(1−x/X)]. For a front written as √(2·k·tt), k is half the growth rate of its squared depth. All variables are positive.
-/

open Real

namespace InfiltrationFrontInAPolymerFilm

/-- For a front at X = √(2·k·tt), the binding rate Nn·dX/dtt equals the flux of the linear profile Cs·(1 − x/X) computed with the constant diffusivity k·Nn/Cs. -/
theorem linear_profile_satisfies_front_balance (x Cs Nn tt k : ℝ) (hx : 0 < x) (hCs : 0 < Cs) (hNn : 0 < Nn) (htt : 0 < tt) (hk : 0 < k) :
    Nn * deriv (fun tt ↦ √(2 * k * tt)) tt = (-k) * (Nn / Cs) * deriv (fun x ↦ Cs * (1 - x / √(2 * k * tt))) x := by
  have hder1 : HasDerivAt (fun tt ↦ √(2 * k * tt)) _ tt :=
    ((hasDerivAt_id' _).const_mul (2 * k)).sqrt (by positivity)
  have hder2 : HasDerivAt (fun x ↦ Cs * (1 - x / √(2 * k * tt))) _ x :=
    (((hasDerivAt_id' _).div_const (√(2 * k * tt))).const_sub 1).const_mul Cs
  rw [hder1.deriv, hder2.deriv]
  field_simp

/-- The wrong depth X_w satisfies Nn·X_w·dX_w/dtt = D(Cs)·Cs, the front balance obtained by pairing the surface diffusivity with the mean gradient. -/
theorem wrong_depth_solves_wrong_front_balance (b Cs Dz Nn tt : ℝ) (hb : 0 < b) (hCs : 0 < Cs) (hDz : 0 < Dz) (hNn : 0 < Nn)
    (htt : 0 < tt) :
    Nn * √(2 * Dz * tt * b * Cs * exp ((-b) * Cs) / (b * Nn)) * deriv (fun tt ↦ √(2 * Dz * tt * b * Cs * exp ((-b) * Cs) / (b * Nn))) tt = Dz * exp ((-b) * Cs) * Cs := by
  have hder : HasDerivAt (fun tt ↦ √(2 * Dz * tt * b * Cs * exp ((-b) * Cs) / (b * Nn))) _ tt :=
    ((((((hasDerivAt_id' _).const_mul (2 * Dz)).mul_const b).mul_const Cs).mul_const (exp ((-b) * Cs))).div_const (b * Nn)).sqrt (by positivity)
  rw [hder.deriv]
  field_simp

/-- The factor a·exp(−a), through which the wrong squared depth depends on the surface concentration, has derivative (1 − a)·exp(−a) with respect to a. -/
theorem derivative_of_wrong_depth_factor (a : ℝ) (ha : 0 < a) :
    deriv (fun a ↦ a * exp (-a)) a = (1 - a) * exp (-a) := by
  have hder : HasDerivAt (fun a ↦ a * exp (-a)) _ a :=
    (hasDerivAt_id' _).fun_mul (hasDerivAt_id' _).fun_neg.exp
  rw [hder.deriv]
  ring

/-- The derivative of the correct squared depth X² with respect to the surface concentration Cs is 2·tt·D(Cs)/Nn. -/
theorem squared_depth_increment_set_by_surface_diffusivity (b Cs Dz Nn tt : ℝ) (hb : 0 < b) (hCs : 0 < Cs) (hDz : 0 < Dz) (hNn : 0 < Nn)
    (htt : 0 < tt) :
    deriv (fun Cs ↦ 2 * Dz * tt * (1 - exp ((-b) * Cs)) / (b * Nn)) Cs = 2 * tt * Dz * exp ((-b) * Cs) / Nn := by
  have hder : HasDerivAt (fun Cs ↦ 2 * Dz * tt * (1 - exp ((-b) * Cs)) / (b * Nn)) _ Cs :=
    ((((hasDerivAt_id' _).const_mul (-b)).exp.const_sub 1).const_mul (2 * Dz * tt)).div_const (b * Nn)
  rw [hder.deriv]
  field_simp

/-- At the surface, x/X = 0, the correct profile gives b·C = a, that is, C = Cs. -/
theorem profile_takes_surface_concentration_at_surface (a : ℝ) (ha : 0 < a) :
    -log (1 - (1 - exp (-a)) * (1 - 0)) = a := by
  norm_num

/-- At the front, x/X = 1, the correct profile gives b·C = 0. -/
theorem profile_vanishes_at_front (a : ℝ) (ha : 0 < a) :
    -log (1 - (1 - exp (-a)) * (1 - 1)) = 0 := by
  norm_num

end InfiltrationFrontInAPolymerFilm
